import Mathlib

/-!
# Projecting the four-boson ν = 2/3 Jain state onto the lowest Landau level: polynomial identities

Four bosons occupy the ν = 2/3 Jain state, projected onto the lowest Landau level entrywise (Jain–Kamilla, Ψ_B) or fully (Ψ_P). The complex positions z1,…,z4 (unit: √2 magnetic lengths) are here positive reals, except in the configuration (1, −1, t, −t), t > 0. The Jastrow factors are Jj = ∏_(k≠j)(zj−zk), and Van = ∏_(j<k)(zk−zj). In that configuration, la and lb are Σ_(k≠j) 1/(zj−zk) for j = 1 and 3. The relative coordinates are ya, yb, yc; u1 = ya⁶+yb⁶+yc⁶, u2 sums the six terms like ya⁴yb², and u3 = ya²yb²yc². Con is A·u1+B·u2+C·u3, with real coefficients, at contact of particles 1 and 2, where xa = ya and w = (yb−yc)/√2. The expressions for Ψ_B, la, lb and Xd = Ψ_P−Ψ_B are taken as given.
-/

open Real

namespace ProjectingTheFourBosonJainState

/-- For three particles at positive real positions, the product of the three Jastrow factors is minus the square of the Vandermonde product. -/
theorem jastrow_product_three_eq_neg_vandermonde_sq (z1 z2 z3 : ℝ) (hz1 : 0 < z1) (hz2 : 0 < z2) (hz3 : 0 < z3) :
    (z1 - z2) * (z1 - z3) * (z2 - z1) * (z2 - z3) * (z3 - z1) * (z3 - z2) = -((z2 - z1) * (z3 - z1) * (z3 - z2)) ^ 2 := by
  ring

/-- For four particles at positive real positions, the product of the four Jastrow factors is the square of the Vandermonde product Van. -/
theorem jastrow_product_four_eq_vandermonde_sq (z1 z2 z3 z4 J1 J2 J3 J4 Van : ℝ) (hz1 : 0 < z1) (hz2 : 0 < z2) (hz3 : 0 < z3)
    (hz4 : 0 < z4) (eJ1 : J1 = (z1 - z2) * (z1 - z3) * (z1 - z4))
    (eJ2 : J2 = (z2 - z1) * (z2 - z3) * (z2 - z4))
    (eJ3 : J3 = (z3 - z1) * (z3 - z2) * (z3 - z4))
    (eJ4 : J4 = (z4 - z1) * (z4 - z2) * (z4 - z3))
    (eVan : Van = (z2 - z1) * (z3 - z1) * (z4 - z1) * (z3 - z2) * (z4 - z2) * (z4 - z3)) :
    J1 * J2 * J3 * J4 = Van ^ 2 := by
  subst eVan eJ4 eJ3 eJ2 eJ1
  ring

/-- For positive real positions, the squares of the three relative coordinates and of the centre-of-mass coordinate (z1 + z2 + z3 + z4)/2 add up to z1² + z2² + z3² + z4². -/
theorem relative_coordinates_preserve_sum_of_squares (z1 z2 z3 z4 ya yb yc : ℝ) (hz1 : 0 < z1) (hz2 : 0 < z2) (hz3 : 0 < z3) (hz4 : 0 < z4)
    (eya : ya = (z1 + z2 - z3 - z4) / 2) (eyb : yb = (z1 - z2 + z3 - z4) / 2)
    (eyc : yc = (z1 - z2 - z3 + z4) / 2) :
    ya ^ 2 + yb ^ 2 + yc ^ 2 + (z1 + z2 + z3 + z4) ^ 2 / 4 = z1 ^ 2 + z2 ^ 2 + z3 ^ 2 + z4 ^ 2 := by
  subst eyc eyb eya
  ring

/-- At the positions (1, −1, t, −t), the sum u1 of the sixth powers of the relative coordinates equals 2(1 + t²)(1 + 14t² + t⁴). -/
theorem u1_at_symmetric_configuration (t : ℝ) (ht : 0 < t) :
    ((1 + (-1) - t - (-t)) / 2) ^ 6 + ((1 - (-1) + t - (-t)) / 2) ^ 6 + ((1 - (-1) - t + (-t)) / 2) ^ 6 = 2 * (1 + t ^ 2) * (1 + 14 * t ^ 2 + t ^ 4) := by
  ring

/-- At the positions (1, −1, t, −t), the Vandermonde product equals 4t(1 − t²)². -/
theorem vandermonde_at_symmetric_configuration (t : ℝ) (ht : 0 < t) :
    ((-1) - 1) * (t - 1) * ((-t) - 1) * (t - (-1)) * ((-t) - (-1)) * ((-t) - t) = 4 * t * (1 - t ^ 2) ^ 2 := by
  ring

/-- At the positions (1, −1, t, −t) with t² ≠ 1, the expression for Ψ_B, the Vandermonde factor 4t(1 − t²)² times the determinant value 4(t·la − lb)(t·lb − la), equals 16(1 + t²)(1 − 10t² + t⁴). -/
theorem jain_kamilla_at_symmetric_configuration (t la lb : ℝ) (ht : 0 < t) (hne : 1 - t ^ 2 ≠ 0) (ela : la = 1 / 2 + 2 / (1 - t ^ 2))
    (elb : lb = 1 / (2 * t) - 2 * t / (1 - t ^ 2)) :
    4 * t * (1 - t ^ 2) ^ 2 * 4 * (t * la - lb) * (t * lb - la) = 16 * (1 + t ^ 2) * (1 - 10 * t ^ 2 + t ^ 4) := by
  subst elb ela
  field_simp
  ring

/-- At the positions (1, −1, t, −t), the polynomial giving the difference Ψ_P − Ψ_B equals 4(1 + t²)(1 − t²)². -/
theorem projection_difference_at_symmetric_configuration (t : ℝ) (ht : 0 < t) :
    ((1 - (-1)) ^ 2 + (t - (-t)) ^ 2) * (1 - t) * (1 - (-t)) * ((-1) - t) * ((-1) - (-t)) + ((1 - t) ^ 2 + ((-1) - (-t)) ^ 2) * (1 - (-1)) * (1 - (-t)) * (t - (-1)) * (t - (-t)) + ((1 - (-t)) ^ 2 + ((-1) - t) ^ 2) * (1 - (-1)) * (1 - t) * ((-t) - (-1)) * ((-t) - t) = 4 * (1 + t ^ 2) * (1 - t ^ 2) ^ 2 := by
  ring

/-- For positive real positions, the polynomial Xd giving the difference between the two projections equals 2(u2 − 6u3). -/
theorem projection_difference_in_relative_coordinates (z1 z2 z3 z4 Xd ya yb yc u2 u3 : ℝ) (hz1 : 0 < z1) (hz2 : 0 < z2) (hz3 : 0 < z3)
    (hz4 : 0 < z4)
    (eXd : Xd = ((z1 - z2) ^ 2 + (z3 - z4) ^ 2) * (z1 - z3) * (z1 - z4) * (z2 - z3) * (z2 - z4) + ((z1 - z3) ^ 2 + (z2 - z4) ^ 2) * (z1 - z2) * (z1 - z4) * (z3 - z2) * (z3 - z4) + ((z1 - z4) ^ 2 + (z2 - z3) ^ 2) * (z1 - z2) * (z1 - z3) * (z4 - z2) * (z4 - z3))
    (eya : ya = (z1 + z2 - z3 - z4) / 2) (eyb : yb = (z1 - z2 + z3 - z4) / 2)
    (eyc : yc = (z1 - z2 - z3 + z4) / 2)
    (eu2 : u2 = ya ^ 4 * (yb ^ 2 + yc ^ 2) + yb ^ 4 * (ya ^ 2 + yc ^ 2) + yc ^ 4 * (ya ^ 2 + yb ^ 2))
    (eu3 : u3 = ya ^ 2 * yb ^ 2 * yc ^ 2) :
    Xd = 2 * (u2 - 6 * u3) := by
  subst eu3 eu2 eyc eyb eya eXd
  ring

/-- For positive real positions, the separation z1 − z2 of particles 1 and 2 equals yb + yc. -/
theorem pair_separation_in_relative_coordinates (z1 z2 z3 z4 yb yc : ℝ) (hz1 : 0 < z1) (hz2 : 0 < z2) (hz3 : 0 < z3) (hz4 : 0 < z4)
    (eyb : yb = (z1 - z2 + z3 - z4) / 2) (eyc : yc = (z1 - z2 - z3 + z4) / 2) :
    yb + yc = z1 - z2 := by
  subst eyc eyb
  ring

/-- Setting ya = xa and yb = −yc = w/√2, with w > 0, turns A·u1 + B·u2 + C·u3 into A·xa⁶ + B·xa⁴w² + (B/2 + C/4)·xa²w⁴ + (A + B)·w⁶/4. -/
theorem degree_six_polynomial_at_contact (w xa A B C Con : ℝ) (hw : 0 < w)
    (eCon : Con = A * (xa ^ 6 + (w / √2) ^ 6 + ((-w) / √2) ^ 6) + B * (xa ^ 4 * ((w / √2) ^ 2 + ((-w) / √2) ^ 2) + (w / √2) ^ 4 * (xa ^ 2 + ((-w) / √2) ^ 2) + ((-w) / √2) ^ 4 * (xa ^ 2 + (w / √2) ^ 2)) + C * xa ^ 2 * (w / √2) ^ 2 * ((-w) / √2) ^ 2) :
    Con = A * xa ^ 6 + B * xa ^ 4 * w ^ 2 + (B / 2 + C / 4) * xa ^ 2 * w ^ 4 + (A + B) * w ^ 6 / 4 := by
  subst eCon
  grind

end ProjectingTheFourBosonJainState
